import Mathlib

/-!
# Radix-4 Booth recoding of six-bit and sign-extended five-bit operands

Radix-4 Booth recoding rewrites a binary multiplier operand as a sum of digits weighted by powers of 4, so that each digit gives one partial product. The symbols b0, b1, b2, … are the bits of the operand, numbered from the least significant end; they enter as real numbers, and their restriction to 0 or 1 is not needed. Digit i is the bit at position 2i−1 plus the bit at position 2i minus twice the bit at position 2i+1, and it has weight 4^i. The bit below b0 is taken as zero, so the lowest digit is b0 − 2·b1. An operand of odd width needs one more bit at the top; sign extension fills it with a copy of the highest bit.
-/

open Real

namespace RadixBoothRecodingOfSixBit

/-- For a six-bit operand, the weighted sum of the three Booth digits equals the two's complement value, in which the top bit b5 has weight −32. -/
theorem booth_sum_six_bits_eq_twos_complement (b0 b1 b2 b3 b4 b5 : ℝ) :
    b0 - 2 * b1 + 4 * (b1 + b2 - 2 * b3) + 16 * (b3 + b4 - 2 * b5) = b0 + 2 * b1 + 4 * b2 + 8 * b3 + 16 * b4 - 32 * b5 := by
  ring

/-- For a five-bit operand sign-extended to six bits, the weighted sum of the three Booth digits equals the unsigned value minus 2^5 times the operand's highest bit b4. -/
theorem booth_sum_five_bits_sign_extended_eq_unsigned_sub (b0 b1 b2 b3 b4 : ℝ) :
    b0 - 2 * b1 + 4 * (b1 + b2 - 2 * b3) + 16 * (b3 - b4) = b0 + 2 * b1 + 4 * b2 + 8 * b3 + 16 * b4 - 2 ^ 5 * b4 := by
  ring

end RadixBoothRecodingOfSixBit
